import Mathlib

/-!
# Stress kept by a fin etched from strained silicon on insulator

A (001) silicon film with equal biaxial stress s is etched into a long fin that keeps its lengthwise strain. Elasticity is linear and cubic, with constants k11, k12, k44 (C11, C12, C44) and zero normal stress; Ms is the biaxial modulus. Full relaxation across the width leaves the stress s(1 − ν), where ν is the in-plane Poisson ratio.

U is the elastic energy density; e1, e2, e3 are the strains along [110], [1−10], [001]. In the cubic axes, exx is the strain along both [100] and [010], and exy is the tensor shear strain.

For a fin of width wid, y is the transverse distance from its centre. The relaxation length is lam = √(hQ11/k), with fin height h, in-plane stiffness Q11 and buried-layer shear stiffness k per area. A transverse displacement u gives the transverse stress s + Q11·du/dy.
-/

open Real

namespace StressKeptByAFinEtched

/-- With exx = (e1 + e2)/2 and exy = (e1 − e2)/2, the cubic elastic energy density in the axes of a [110] fin is U = (k11 + k12)(e1 + e2)²/4 + k11·e3²/2 + k12(e1 + e2)e3 + k44(e1 − e2)²/2. -/
theorem elastic_energy_in_110_fin_axes (k11 k12 k44 e1 e2 e3 exx exy U : ℝ) (hk11 : 0 < k11) (hk12 : 0 < k12) (hk44 : 0 < k44)
    (eexx : exx = (e1 + e2) / 2) (eexy : exy = (e1 - e2) / 2)
    (eU : U = k11 * (2 * exx ^ 2 + e3 ^ 2) / 2 + k12 * (exx ^ 2 + 2 * exx * e3) + 2 * k44 * exy ^ 2) :
    U = (k11 + k12) * (e1 + e2) ^ 2 / 4 + k11 * e3 ^ 2 / 2 + k12 * (e1 + e2) * e3 + k44 * (e1 - e2) ^ 2 / 2 := by
  subst eU eexy eexx
  ring

/-- For the displacement profile u = −(s/Q11)·lam·sinh(y/lam)/cosh(wid/(2·lam)), the transverse stress divided by s, 1 + (Q11/s)·du/dy, is zero at the sidewall y = wid/2. -/
theorem transverse_stress_vanishes_at_sidewall (lam wid : ℝ) (hlam : 0 < lam) (hwid : 0 < wid) :
    1 + deriv (fun y ↦ (-lam) * sinh (y / lam) / cosh (wid / (2 * lam))) (wid / 2) = 0 := by
  have hder : HasDerivAt (fun y ↦ (-lam) * sinh (y / lam) / cosh (wid / (2 * lam))) _ (wid / 2) :=
    (((hasDerivAt_id' _).div_const lam).sinh.const_mul (-lam)).div_const (cosh (wid / (2 * lam)))
  rw [hder.deriv]
  field_simp
  ring

/-- For a fin along [100], with ν = (Ms − (k11 − k12))/(Ms + (k11 − k12)) and Ms = k11 + k12 − 2·k12²/k11, the retained stress fraction 1 − ν equals k11/(k11 + k12). -/
theorem retained_stress_fraction_of_100_fin (k11 k12 Ms : ℝ) (hk11 : 0 < k11) (hk12 : 0 < k12) (hne : Ms + (k11 - k12) ≠ 0)
    (eMs : Ms = k11 + k12 - 2 * k12 ^ 2 / k11) :
    1 - (Ms - (k11 - k12)) / (Ms + (k11 - k12)) = k11 / (k11 + k12) := by
  subst eMs
  grind

end StressKeptByAFinEtched
